import Mathlib

/-!
# Ground-state energy shift of a molecular vibration in a cavity mode

A harmonic vibration (angular frequency w0, mass ms, effective charge zz) couples to one lossless cavity mode (angular frequency w) through the long-wavelength, length-gauge Pauli–Fierz Hamiltonian. The molecule is fixed at an antinode, its dipole along the polarisation. In SI units, hb is ħ, sg = w0 + w, and lam = 1/√(ε₀V) for mode volume V. The squared transition dipole is d² = zz²·hb/(2·ms·w0), and the coupling frequency Ω obeys Ω² = lam²·zz²/ms.

Perturbation theory to order lam² is taken as given: after the permanent-dipole terms cancel, the ground-state energy shift consists of lam²d²/2 from the dipole self-energy and −(lam²d²/2)·w/sg from the bilinear coupling.

For a half-wavelength cavity with mirror spacing L and V = L³, Ω = 2·w0·et·rr^(3/2), where rr = w/w0 and et is the value of Ω/(2·w0) at resonance.
-/

open Real

namespace GroundStateEnergyShiftOfA

/-- The self-energy and bilinear contributions to the ground-state shift, which together are (lam²d²/2)(1 − w/sg), add up to ħΩ²/(4·sg). -/
theorem self_energy_and_bilinear_shifts_sum (w w0 lam zz ms hb sg : ℝ) (hw : 0 < w) (hw0 : 0 < w0) (hlam : 0 < lam) (hzz : 0 < zz)
    (hms : 0 < ms) (hhb : 0 < hb) (esg : sg = w0 + w) :
    lam ^ 2 * zz ^ 2 * hb / (2 * ms * w0) * (1 - w / sg) / 2 = hb * (lam ^ 2 * zz ^ 2 / ms) / (4 * sg) := by
  subst esg
  field_simp
  ring

/-- With Ω = 2·w0·et·rr^(3/2) and sg = w0 + rr·w0, the leading ground-state energy shift divided by ħ, Ω²/(4·sg), equals w0·et²·rr³/(1 + rr). -/
theorem leading_shift_in_half_wavelength_cavity (w0 et rr : ℝ) (hw0 : 0 < w0) (het : 0 < et) (hrr : 0 < rr) :
    (2 * w0 * et * (√rr) ^ 3) ^ 2 / (4 * (w0 + rr * w0)) = w0 * et ^ 2 * rr ^ 3 / (1 + rr) := by
  grind

end GroundStateEnergyShiftOfA
